import Mathlib

/-!
# Ideal gas with an inert carrier over molybdenum and its sulfides

An ideal gas with an inert carrier stands over the pure solids Mo, Mo₂S₃ and MoS₂ at fixed temperature and pressure.

For the gas, p0 is the amount of the carrier, p1 and p2 are the amounts of two reactive species, and NP is the total amount p0 + p1 + p2. The mixing term is the sum of pᵢ·log(pᵢ/NP) over all three species, which is the Gibbs energy of mixing divided by RT.

For the solids, gm, ga and gb are the molar Gibbs energies of Mo, Mo₂S₃ and MoS₂. The premise is that a solid at equilibrium has a molar Gibbs energy equal to the sum of the potentials of its atoms. Mo and Mo₂S₃ then coexist at the sulfur potential (ga − 2·gm)/3, and Mo₂S₃ and MoS₂ at 2·gb − ga.
-/

open Real

namespace IdealGasWithAnInertCarrier

/-- The derivative of the mixing term with respect to the amount of one reactive species, with the other amounts fixed, is the logarithm of the mole fraction of that species. -/
theorem deriv_mixing_term_eq_log_mole_fraction (p0 p1 p2 NP : ℝ) (hp0 : 0 < p0) (hp1 : 0 < p1) (hp2 : 0 < p2) (eNP : NP = p0 + p1 + p2) :
    deriv (fun p1 ↦ p0 * log (p0 / (p0 + p1 + p2)) + p1 * log (p1 / (p0 + p1 + p2)) + p2 * log (p2 / (p0 + p1 + p2))) p1 = log (p1 / NP) := by
  subst eNP
  have hder : HasDerivAt (fun p1 ↦ p0 * log (p0 / (p0 + p1 + p2)) + p1 * log (p1 / (p0 + p1 + p2)) + p2 * log (p2 / (p0 + p1 + p2))) _ p1 :=
    (((((hasDerivAt_const _ p0).fun_div (((hasDerivAt_id' _).const_add p0).add_const p2) (by positivity)).log (by positivity)).const_mul p0).fun_add ((hasDerivAt_id' _).fun_mul (((hasDerivAt_id' _).fun_div (((hasDerivAt_id' _).const_add p0).add_const p2) (by positivity)).log (by positivity)))).fun_add ((((hasDerivAt_const _ p2).fun_div (((hasDerivAt_id' _).const_add p0).add_const p2) (by positivity)).log (by positivity)).const_mul p2)
  rw [hder.deriv]
  field_simp
  ring

/-- The sulfur potential of the Mo₂S₃/MoS₂ equilibrium minus that of the Mo/Mo₂S₃ equilibrium is two thirds of the reaction Gibbs energy of 2 Mo₂S₃ → Mo + 3 MoS₂. -/
theorem sulfur_potential_boundary_difference (gm ga gb : ℝ) :
    2 * gb - ga - (ga - 2 * gm) / 3 = 2 * (gm + 3 * gb - 2 * ga) / 3 := by
  ring

/-- At the Mo₂S₃/MoS₂ equilibrium, the molar Gibbs energy of metallic Mo minus the molybdenum potential equals the reaction Gibbs energy of 2 Mo₂S₃ → Mo + 3 MoS₂. -/
theorem metal_energy_minus_potential_at_sulfide_equilibrium (gm ga gb : ℝ) :
    gm - (gb - 2 * (2 * gb - ga)) = gm + 3 * gb - 2 * ga := by
  ring

end IdealGasWithAnInertCarrier
